import Mathlib

/-!
# Moiré period of a rotated and mismatched triangular layer

A film with a triangular lattice of constant aw lies on a triangular substrate of constant av. Both lattices are flat, rigid and unbounded. The film lattice is the substrate lattice scaled by s = aw/av > 0 and twisted by the angle ph (radians, chosen with |ph| ≤ π/6). The mismatch is s − 1; mismatch and twist do not both vanish.

The moiré period, the distance between neighbouring maxima of the pattern, is taken as given: L = s·av/D, where D² = (s − 1)² + 2s(1 − cos ph) is written Dsq.

The first-shell reciprocal vectors have length g in the substrate and g/s in the film. The difference of one from each has squared length g²(1 + 1/s² − 2 cos ph/s); in the theorem on this beat wave vector, ph is the angle between the two vectors.
-/

open Real

namespace MoirPeriodOfARotatedAnd

/-- The squared denominator of the moiré period, (s − 1)² + 2s(1 − cos ph), equals s² − 2s cos ph + 1. -/
theorem period_denominator_sq_law_of_cosines_form (s ph Dsq : ℝ) (hs : 0 < s) (eDsq : Dsq = (s - 1) ^ 2 + 2 * s * (1 - cos ph)) :
    Dsq = s ^ 2 - 2 * s * cos ph + 1 := by
  subst eDsq
  ring

/-- The squared length of the difference between a substrate and a film first-shell reciprocal vector, in units of g², has derivative 2 sin ph / s with respect to the angle ph between them. -/
theorem deriv_beat_wave_vector_sq_wrt_angle (s ph : ℝ) (hs : 0 < s) :
    deriv (fun ph ↦ 1 + 1 / s ^ 2 - 2 * cos ph / s) ph = 2 * sin ph / s := by
  have hder : HasDerivAt (fun ph ↦ 1 + 1 / s ^ 2 - 2 * cos ph / s) _ ph :=
    (((hasDerivAt_id' _).cos.const_mul 2).div_const s).const_sub (1 + 1 / s ^ 2)
  rw [hder.deriv]
  ring

/-- At zero twist and nonzero mismatch, the squared moiré period is s²·av²/(s − 1)². -/
theorem period_sq_of_aligned_layers (s av : ℝ) (hs : 0 < s) (hav : 0 < av) (hne : (s - 1) ^ 2 + 2 * s * (1 - cos 0) ≠ 0)
    (hne1 : (s - 1) ^ 2 ≠ 0) :
    s ^ 2 * av ^ 2 / ((s - 1) ^ 2 + 2 * s * (1 - cos 0)) = s ^ 2 * av ^ 2 / (s - 1) ^ 2 := by
  norm_num

/-- With s = aw/av, the squared moiré period equals av²·aw²/(av² + aw² − 2·av·aw·cos ph), an expression symmetric in the two lattice constants. -/
theorem period_sq_symmetric_in_lattice_constants (av aw ph : ℝ) (hav : 0 < av) (haw : 0 < aw)
    (hne : (aw / av - 1) ^ 2 + 2 * (aw / av) * (1 - cos ph) ≠ 0)
    (hne1 : av ^ 2 + aw ^ 2 - 2 * av * aw * cos ph ≠ 0) :
    (aw / av) ^ 2 * av ^ 2 / ((aw / av - 1) ^ 2 + 2 * (aw / av) * (1 - cos ph)) = av ^ 2 * aw ^ 2 / (av ^ 2 + aw ^ 2 - 2 * av * aw * cos ph) := by
  field_simp
  ring

/-- At fixed nonzero mismatch, the squared moiré period in units of av² has zero derivative with respect to the twist ph at ph = 0. -/
theorem period_sq_stationary_at_zero_twist (s : ℝ) (hs : 0 < s) (hne : (s - 1) ^ 2 + 2 * s * (1 - cos 0) ≠ 0) :
    deriv (fun ph ↦ s ^ 2 / ((s - 1) ^ 2 + 2 * s * (1 - cos ph))) 0 = 0 := by
  have hder : HasDerivAt (fun ph ↦ s ^ 2 / ((s - 1) ^ 2 + 2 * s * (1 - cos ph))) _ 0 :=
    (hasDerivAt_const _ (s ^ 2)).fun_div ((((hasDerivAt_id' _).cos.const_sub 1).const_mul (2 * s)).const_add ((s - 1) ^ 2)) (by positivity)
  rw [hder.deriv]
  norm_num

end MoirPeriodOfARotatedAnd
